import Mathlib

/-!
# Exchange splitting and valley ripple of a donor pair in strained silicon

Two donors in silicon under tensile (001) strain are described by Heitler–London states. All six valleys share one envelope, and products of Bloch functions are replaced by their spatial means. For donor separation (X, Y, Z), valley wave number k₀ and total weight η of the four in-plane valleys, the valley factor is g = (1 − η)cos k₀Z + (η/2)(cos k₀X + cos k₀Y).

In the first theorem, g1 is g, s1 is the envelope overlap, qd is the direct Coulomb integral, and kx is the exchange integral of the envelopes alone. Relative to two isolated donors, the singlet (upper signs) and triplet energies are (qd ± g1²·kx)/(1 ± s1²·g1²).

In the second theorem, g1 is instead η. For a coplanar pair (Z = 0) with η < 1/2, g² ranges from (1 − 2η)² to 1.
-/

open Real

namespace ExchangeSplittingAndValleyRippleOf

/-- For positive envelope overlap s1, positive valley factor g1 and nonzero denominators, the Heitler–London triplet energy minus the singlet energy equals the envelope exchange 2(s1²·qd − kx) times g1²/(1 − s1⁴·g1⁴). -/
theorem triplet_minus_singlet_energy_with_valley_factor (qd kx s1 g1 : ℝ) (hs1 : 0 < s1) (hg1 : 0 < g1) (hne : 1 - s1 ^ 2 * g1 ^ 2 ≠ 0)
    (hne1 : 1 - s1 ^ 4 * g1 ^ 4 ≠ 0) :
    (qd - g1 ^ 2 * kx) / (1 - s1 ^ 2 * g1 ^ 2) - (qd + g1 ^ 2 * kx) / (1 + s1 ^ 2 * g1 ^ 2) = 2 * (s1 ^ 2 * qd - kx) * g1 ^ 2 / (1 - s1 ^ 4 * g1 ^ 4) := by
  grind

/-- For a positive in-plane valley weight η, written g1 here, the difference 1 − (1 − 2η)² equals 4η(1 − η). For η < 1/2, this difference is the depth of the ripple in the squared valley factor of a coplanar pair. -/
theorem coplanar_ripple_depth_from_in_plane_weight (g1 : ℝ) (hg1 : 0 < g1) :
    1 - (1 - 2 * g1) ^ 2 = 4 * g1 * (1 - g1) := by
  ring

end ExchangeSplittingAndValleyRippleOf
